import Mathlib

/-!
# Gap anisotropy parameter for impurity suppression of the superconducting transition temperature

In a weak-coupling, spin-singlet superconductor with momentum-independent Born scattering, nonmagnetic impurities lower the transition temperature to an extent governed by the anisotropy parameter Ω = 1 − ⟨Δ⟩²/⟨Δ²⟩. Here Δ is the real gap function and ⟨…⟩ is the normalized Fermi-surface average, weighted with the local density of states.

In the two-sheet model, the sheets carry fractions p and 1 − p of the density of states and have constant gaps Δ₁ and rΔ₁, so r is the gap ratio. Then av1 is ⟨Δ⟩/Δ₁, av2 is ⟨Δ²⟩/Δ₁², and Oms is the closed-form expression for Ω.

For a gap of one sign, aa and bb are its lower and upper bounds, 0 < aa ≤ Δ ≤ bb, and mn1 is the mean gap ⟨Δ⟩. The expression (aa + bb)·mn1 − aa·bb is an upper bound on ⟨Δ²⟩.
-/

open Real

namespace GapAnisotropyParameterForImpuritySuppression

/-- For two sheets with av1 = p + (1 − p)r and nonzero av2 = p + (1 − p)r², the expression p(1 − p)(1 − r)²/(p + (1 − p)r²) equals the anisotropy parameter 1 − av1²/av2. -/
theorem two_sheet_anisotropy_closed_form (r p Oms av1 av2 : ℝ) (hp : 0 < p) (hne : p + (1 - p) * r ^ 2 ≠ 0) (hne1 : av2 ≠ 0)
    (eOms : Oms = p * (1 - p) * (1 - r) ^ 2 / (p + (1 - p) * r ^ 2))
    (eav1 : av1 = p + (1 - p) * r) (eav2 : av2 = p + (1 - p) * r ^ 2) :
    Oms = 1 - av1 ^ 2 / av2 := by
  subst eav2 eav1 eOms
  field_simp
  ring

/-- At the gap ratio r = −p/(1 − p), with p > 0 and p ≠ 1, the two-sheet anisotropy parameter equals 1. -/
theorem two_sheet_anisotropy_eq_one_at_zero_mean_gap_ratio (p : ℝ) (hp : 0 < p) (hne : p + (1 - p) * ((-p) / (1 - p)) ^ 2 ≠ 0) (hne1 : 1 - p ≠ 0) :
    p * (1 - p) * (1 - (-p) / (1 - p)) ^ 2 / (p + (1 - p) * ((-p) / (1 - p)) ^ 2) = 1 := by
  field_simp
  ring

/-- For positive gap bounds aa, bb and positive mean gap mn1, the difference between (aa + bb)²·mn1² and 4·aa·bb·((aa + bb)·mn1 − aa·bb) is the square of (aa + bb)·mn1 − 2·aa·bb. -/
theorem one_sign_gap_bound_difference_is_square (aa bb mn1 : ℝ) (haa : 0 < aa) (hbb : 0 < bb) (hmn1 : 0 < mn1) :
    (aa + bb) ^ 2 * mn1 ^ 2 - 4 * aa * bb * ((aa + bb) * mn1 - aa * bb) = ((aa + bb) * mn1 - 2 * aa * bb) ^ 2 := by
  ring

/-- When each sheet carries half of the density of states, the two-sheet anisotropy parameter equals 1/2 − r/(1 + r²). -/
theorem two_sheet_anisotropy_at_equal_weights (r : ℝ) (hne : 1 / 2 + (1 - 1 / 2) * r ^ 2 ≠ 0) (hne1 : 1 + r ^ 2 ≠ 0) :
    1 / 2 * (1 - 1 / 2) * (1 - r) ^ 2 / (1 / 2 + (1 - 1 / 2) * r ^ 2) = 1 / 2 - r / (1 + r ^ 2) := by
  field_simp
  ring

end GapAnisotropyParameterForImpuritySuppression
